import Mathlib

/-!
# Merging boundary layers in the entrance of a plane channel

Gas of kinematic viscosity nus enters a plane channel of height Hs = 2·aa with uniform speed Us. The flow is steady, laminar and incompressible, with streamwise velocity u; x is the distance from the inlet and y from the lower wall. Blasius boundary layers of thickness 5√(nus·x/Us) grow from both walls and meet at the merging length Us·Hs²/(100·nus); l1 and l2 are arbitrary reference lengths.

An integral model instead assumes an inviscid core of speed Uc = w·Us and the layer profile u/Uc = 2y/δ − (y/δ)², with thickness δ (written ds or dl), displacement thickness δ/3 and momentum thickness 2δ/15. The right side of von Kármán's momentum integral, wall stress divided by density, is rhsK.

Far downstream the profile is the Poiseuille parabola u/Us = (3/2)(1 − Y²), where Y = y/aa − 1.
-/

open Real

namespace MergingBoundaryLayersInTheEntrance

/-- With the coefficient C = Hs²/(100·l1·l2), the product of C, the length l1 and the Reynolds number Us·l2/nus equals the merging length Us·Hs²/(100·nus) for any positive l1 and l2. -/
theorem merging_length_independent_of_reference_lengths (Us nus Hs l1 l2 : ℝ) (hUs : 0 < Us) (hnus : 0 < nus) (hHs : 0 < Hs) (hl1 : 0 < l1)
    (hl2 : 0 < l2) :
    Hs ^ 2 / (100 * l1 * l2) * l1 * Us * l2 / nus = Us * Hs ^ 2 / (100 * nus) := by
  field_simp

/-- For a layer of thickness ds, the derivative of the profile u/Uc = 2y/ds − (y/ds)² with respect to y is 2/ds at the wall y = 0. -/
theorem wall_slope_of_parabolic_layer_profile (ds : ℝ) (hds : 0 < ds) :
    deriv (fun y ↦ 2 * y / ds - (y / ds) ^ 2) 0 = 2 / ds := by
  have hder : HasDerivAt (fun y ↦ 2 * y / ds - (y / ds) ^ 2) _ 0 :=
    (((hasDerivAt_id' _).const_mul 2).div_const ds).fun_sub (((hasDerivAt_id' _).div_const ds).fun_pow 2)
  rw [hder.deriv]
  ring

/-- With the core speed held at Us, the thickness δ = √(30·nus·x/Us) satisfies the momentum integral for x > 0: the derivative of Us²·2δ/15 with respect to x equals 2·nus·Us/δ. -/
theorem sqrt_thickness_satisfies_momentum_integral_at_constant_core_speed (x Us nus : ℝ) (hx : 0 < x) (hUs : 0 < Us) (hnus : 0 < nus) :
    deriv (fun x ↦ Us ^ 2 * 2 * √(30 * nus * x / Us) / 15) x = 2 * nus * Us / √(30 * nus * x / Us) := by
  have hder : HasDerivAt (fun x ↦ Us ^ 2 * 2 * √(30 * nus * x / Us) / 15) _ x :=
    (((((hasDerivAt_id' _).const_mul (30 * nus)).div_const Us).sqrt (by positivity)).const_mul (Us ^ 2 * 2)).div_const 15
  rw [hder.deriv]
  field_simp
  ring

/-- The layer thickness dl = 3·aa·(1 − 1/w) satisfies the mass balance w·(aa − dl/3) = aa, in which dl/3 is the displacement thickness. -/
theorem thickness_with_accelerating_core_conserves_mass (aa w dl : ℝ) (haa : 0 < aa) (hw : 0 < w) (edl : dl = 3 * aa * (1 - 1 / w)) :
    w * (aa - dl / 3) = aa := by
  subst edl
  field_simp
  ring

/-- For a nonzero thickness dl = 3·aa·(1 − 1/w), the wall stress divided by density, rhsK = 2·nus·Us·w/dl, equals 2·nus·Us·w²/(3·aa·(w − 1)). -/
theorem wall_stress_term_in_terms_of_core_speed_ratio (Us nus aa w dl rhsK : ℝ) (hUs : 0 < Us) (hnus : 0 < nus) (haa : 0 < aa) (hw : 0 < w)
    (hne : dl ≠ 0) (hne1 : 3 * aa * (w - 1) ≠ 0) (edl : dl = 3 * aa * (1 - 1 / w))
    (erhsK : rhsK = 2 * nus * Us * w / dl) :
    rhsK = 2 * nus * Us * w ^ 2 / (3 * aa * (w - 1)) := by
  subst erhsK edl
  field_simp

/-- At the core speed ratio w = 3/2, the layer thickness 3·aa·(1 − 1/w) equals the half-height aa. -/
theorem thickness_equals_half_height_at_speed_ratio_three_halves (aa : ℝ) (haa : 0 < aa) :
    3 * aa * (1 - 1 / (3 / 2)) = aa := by
  ring

/-- Above the midplane (Y > 0), the uniform inlet profile u/Us = 1 minus the Poiseuille parabola (3/2)(1 − Y²) equals (3Y² − 1)/2. -/
theorem inlet_departure_from_poiseuille_parabola (Y : ℝ) (hY : 0 < Y) :
    1 - 3 / 2 * (1 - Y ^ 2) = (3 * Y ^ 2 - 1) / 2 := by
  ring

end MergingBoundaryLayersInTheEntrance
